import Mathlib

/-!
# Voigt moduli of a cubically averaged stiffness tensor

The elastic stiffness tensor C of a random SiGe supercell is averaged over the cubic point group with cube axes along x, y, z. The symbols s11, s12, s13, s22, s23, s33, s44, s55, s66 are the stiffness components C11, C12, …, C66 before averaging (not compliances), where the indices 4, 5, 6 mean yz, xz, xy, with engineering shear strains. The averaged tensor has the cubic constants m1 = c11, m2 = c12 and m3 = c44, and the premises give each as the mean of three components. With repeated indices summed, the Voigt bulk modulus is Cᵢᵢⱼⱼ/9 and the Voigt shear modulus is (3Cᵢⱼᵢⱼ − Cᵢᵢⱼⱼ)/30; both are written out in components.
-/

open Real

namespace VoigtModuliOfACubicallyAveraged

/-- The Voigt bulk modulus of the original stiffness tensor equals (c11 + 2c12)/3, formed from the cubic averages. -/
theorem voigt_bulk_modulus_eq_cubic_average (s11 s12 s13 s22 s23 s33 m1 m2 : ℝ) (em1 : m1 = (s11 + s22 + s33) / 3)
    (em2 : m2 = (s12 + s13 + s23) / 3) :
    (s11 + s22 + s33 + 2 * (s12 + s13 + s23)) / 9 = (m1 + 2 * m2) / 3 := by
  subst em2 em1
  ring

/-- The Voigt shear modulus of the original stiffness tensor equals (c11 − c12 + 3c44)/5, formed from the cubic averages. -/
theorem voigt_shear_modulus_eq_cubic_average (s11 s12 s13 s22 s23 s33 s44 s55 s66 m1 m2 m3 : ℝ) (em1 : m1 = (s11 + s22 + s33) / 3)
    (em2 : m2 = (s12 + s13 + s23) / 3) (em3 : m3 = (s44 + s55 + s66) / 3) :
    (3 * (s11 + s22 + s33 + 2 * (s44 + s55 + s66)) - (s11 + s22 + s33 + 2 * (s12 + s13 + s23))) / 30 = (m1 - m2 + 3 * m3) / 5 := by
  subst em3 em2 em1
  ring

end VoigtModuliOfACubicallyAveraged
